import Mathlib

/-!
# Matching a residual stress field at a sheet–spacer interface

A flat sheet occupying |z| < b is bonded between two spacers occupying b < |z| < H. Its residual stress is built from a function p(x) along the sheet and a function g(z) across the layers: σ_xx = p g″, σ_zz = p″ g and σ_xz = −p′ g′. In the sheet, g(z) = (s/2)(z² − bH); in the upper spacer, g(z) = −s b (H − z)²/(2(H − b)).

Here z is the height above the midplane of the sheet, b is half the thickness of the sheet, H is half the total thickness of the stack, and s is a constant with the dimension of stress. All three constants are taken as positive, with H ≠ b. The interface considered is z = b.
-/

open Real

namespace MatchingAResidualStressFieldAt

/-- At the interface z = b, the sheet and upper-spacer expressions for g have the same value. -/
theorem sheet_and_spacer_g_equal_at_interface (b H s : ℝ) (hb : 0 < b) (hH : 0 < H) (hs : 0 < s) (hne : 2 * (H - b) ≠ 0) :
    s / 2 * (b ^ 2 - b * H) = (-s) * b * (H - b) ^ 2 / (2 * (H - b)) := by
  field_simp
  ring

/-- At the interface z = b, the sheet and upper-spacer expressions for g have the same first derivative with respect to z. -/
theorem sheet_and_spacer_g_deriv_equal_at_interface (b H s : ℝ) (hb : 0 < b) (hH : 0 < H) (hs : 0 < s) (hne : 2 * (H - b) ≠ 0) :
    deriv (fun z ↦ s / 2 * (z ^ 2 - b * H)) b = deriv (fun z ↦ (-s) * b * (H - z) ^ 2 / (2 * (H - b))) b := by
  have hder1 : HasDerivAt (fun z ↦ s / 2 * (z ^ 2 - b * H)) _ b :=
    (((hasDerivAt_id' _).fun_pow 2).sub_const (b * H)).const_mul (s / 2)
  have hder2 : HasDerivAt (fun z ↦ (-s) * b * (H - z) ^ 2 / (2 * (H - b))) _ b :=
    ((((hasDerivAt_id' _).const_sub H).fun_pow 2).const_mul ((-s) * b)).div_const (2 * (H - b))
  rw [hder1.deriv, hder2.deriv]
  grind

end MatchingAResidualStressFieldAt
